import Mathlib

/-!
# Grain-boundary fraction and nickel flux in a Ni₃Sn₄ layer

A flat layer of Ni₃Sn₄ grows between a nickel wall and liquid tin. Nickel crosses it only along the boundaries between columnar grains. The grains are equal regular polygons that tile the plane of the layer. Their width dg is the distance between opposite sides, and w is the full width of a grain boundary, shared equally by the two grains beside it.

The layer has thickness x, and z is the distance from the nickel wall towards the liquid. D is the diffusivity of nickel in the boundary. The nickel concentration in the boundary is CN at the wall and CL at the liquid. Its profile is taken as the steady one, the straight line CN − (CN − CL)·z/x.
-/

open Real

namespace GrainBoundaryFractionAndNickelFlux

/-- For a hexagonal grain, a strip of width w/2 along the perimeter, with its area taken as perimeter times w/2, occupies the fraction 2w/dg of the grain area. -/
theorem hexagonal_grain_boundary_fraction_first_order (w dg : ℝ) (hw : 0 < w) (hdg : 0 < dg) :
    2 * √3 * dg * w / 2 / (√3 * dg ^ 2 / 2) = 2 * w / dg := by
  field_simp

/-- The area fraction left over by a grain interior shrunk in width from dg to dg − w equals the first-order fraction 2w/dg times the corner factor 1 − w/(2dg). -/
theorem boundary_fraction_with_corner_correction (w dg : ℝ) (hw : 0 < w) (hdg : 0 < dg) :
    1 - (1 - w / dg) ^ 2 = 2 * w / dg * (1 - w / (2 * dg)) := by
  ring

/-- For the straight-line concentration profile, the flux given by Fick's first law, −D times the derivative of the concentration with respect to z, equals D(CN − CL)/x. -/
theorem fick_flux_of_linear_profile (x z D CN CL : ℝ) (hx : 0 < x) (hz : 0 < z) (hD : 0 < D) (hCN : 0 < CN) (hCL : 0 < CL) :
    (-D) * deriv (fun z ↦ CN - (CN - CL) * z / x) z = D * (CN - CL) / x := by
  have hder : HasDerivAt (fun z ↦ CN - (CN - CL) * z / x) _ z :=
    (((hasDerivAt_id' _).const_mul (CN - CL)).div_const x).const_sub CN
  rw [hder.deriv]
  ring

end GrainBoundaryFractionAndNickelFlux
